import Mathlib

/-!
# Schottky diode: conducting modes and the barrier of least loss

A Schottky diode on an n-type semiconductor carries forward current density J_F for a fraction D of each period and blocks a voltage V_R for the rest. Premises are an isotropic parabolic band, Boltzmann tails, full transmission above a bias-independent barrier φ_B (in volts), V_R ≫ V_T, and fixed series resistance. Switching loss is left out.

For the modes, mm is the band mass, hb is ħ and en the energy above the barrier top. With Richardson constant A* and thermal voltage V_T = kT/q, y = φ_B/V_T and a = D V_T/[(1 − D)V_R]. In the loss derivative, b = A*T²/J_F, so the ratio of reverse to forward current density is j = b exp(−y). In the temperature derivative, th = V_T and b = (1 − D)A*V_R(q/k)²/(D J_F); there J_F is taken as much larger than the reverse current density.
-/

open Real

namespace SchottkyDiodeConductingModesAndThe

/-- The disc of open transverse wavevectors, with area π(2·mm·en/hb²), divided by (2π)² gives mm·en/(2π·hb²) modes per contact area. -/
theorem open_modes_per_area (mm hb en : ℝ) (hmm : 0 < mm) (hhb : 0 < hb) (hen : 0 < en) :
    π * (2 * mm * en / hb ^ 2) / (2 * π) ^ 2 = mm * en / (2 * π * hb ^ 2) := by
  field_simp

/-- The mean loss per area, divided by D J_F V_T and taken without the constant series-resistance term, has the derivative 1/(1 + j) − j/a with respect to the scaled barrier y, where j = b exp(−y). -/
theorem deriv_scaled_loss_wrt_barrier (y a b : ℝ) (hy : 0 < y) (ha : 0 < a) (hb : 0 < b) :
    deriv (fun y ↦ log (1 + exp y / b) + b * exp (-y) / a) y = 1 / (1 + b * exp (-y)) - b * exp (-y) / a := by
  have hder : HasDerivAt (fun y ↦ log (1 + exp y / b) + b * exp (-y) / a) _ y :=
    ((((hasDerivAt_id' _).exp.div_const b).const_add 1).log (by positivity)).fun_add (((hasDerivAt_id' _).fun_neg.exp.const_mul b).div_const a)
  rw [hder.deriv]
  simp only [Real.exp_add, Real.exp_sub, Real.exp_neg]
  field_simp
  ring

/-- The current ratio j = [√(1 + 4a) − 1]/2 satisfies j(1 + j) = a, the condition for stationary loss. -/
theorem current_ratio_solves_stationary_condition (a : ℝ) (ha : 0 < a) :
    (√(1 + 4 * a) - 1) / 2 * (1 + (√(1 + 4 * a) - 1) / 2) = a := by
  grind

/-- The optimum barrier th·ln(b·th) has the derivative ln(b·th) + 1 with respect to the thermal voltage th, at fixed b. -/
theorem deriv_optimum_barrier_wrt_thermal_voltage (b th : ℝ) (hb : 0 < b) (hth : 0 < th) :
    deriv (fun th ↦ th * log (b * th)) th = log (b * th) + 1 := by
  have hder : HasDerivAt (fun th ↦ th * log (b * th)) _ th :=
    (hasDerivAt_id' _).fun_mul (((hasDerivAt_id' _).const_mul b).log (by positivity))
  rw [hder.deriv]
  field_simp

end SchottkyDiodeConductingModesAndThe
